import Mathlib

/-!
# Heat forms and integrating denominators for two ideal gases

Two ideal gases have volumes v1, v2 and exchange heat quasi-statically. k1, k2 are their constant molar heat capacities at constant volume divided by the gas constant R; m1, m2 are their amounts times R.

Separated by a movable adiabatic wall, they share the pressure P, and the total heat is X1 dv1 + X2 dv2 + X3 dP. Along a curve of zero total heat at fixed v2, s is the pressure at the reference volume v1 = a. Gs is ds/dv2 for zero total heat at fixed v1. In a simplified loop, v2 changes by h and back, with constant d(ln s)/dv2 equal to u0 on the way out and u1 on the way back. In a rectangular loop, both volumes run between a common value and w times it.

Joined by a rigid diathermal wall instead, the gases share the temperature t, and the total heat is Y1 dt + Y2 dv1 + Y3 dv2.
-/

open Real

namespace HeatFormsAndIntegratingDenominatorsFor

/-- For the movable adiabatic wall, the form (X3·P/s)·(ds − Gs dv2) has the coefficient X2 of dv2 that the total heat has. -/
theorem reduced_heat_form_coefficient_of_v2 (v1 v2 P k1 k2 s a Gs X2 X3 : ℝ) (hv1 : 0 < v1) (hv2 : 0 < v2) (hP : 0 < P)
    (hk1 : 0 < k1) (hk2 : 0 < k2) (hs : 0 < s) (ha : 0 < a)
    (eGs : Gs = s * k2 * ((1 / k1 - 1 / k2) / (k1 * v1 + k2 * v2) - (1 + 1 / k1) / (k1 * a + k2 * v2)))
    (eX2 : X2 = (k2 + 1) * P) (eX3 : X3 = k1 * v1 + k2 * v2) :
    X3 * P * (deriv (fun v2 ↦ log P + (k1 + 1) / k1 * (log (k1 * v1 + k2 * v2) - log (k1 * a + k2 * v2))) v2 - Gs / s) = X2 := by
  subst eX3 eX2 eGs
  have hder : HasDerivAt (fun v2 ↦ log P + (k1 + 1) / k1 * (log (k1 * v1 + k2 * v2) - log (k1 * a + k2 * v2))) _ v2 :=
    ((((((hasDerivAt_id' _).const_mul k2).const_add (k1 * v1)).log (by positivity)).fun_sub ((((hasDerivAt_id' _).const_mul k2).const_add (k1 * a)).log (by positivity))).const_mul ((k1 + 1) / k1)).const_add (log P)
  rw [hder.deriv]
  field_simp
  ring

/-- The value of s after the simplified loop has the derivative u0·s − u1·s with respect to h at h = 0, where s is the starting value. -/
theorem simplified_loop_deriv_at_zero_step (s u0 u1 : ℝ) (hs : 0 < s) (hu0 : 0 < u0) (hu1 : 0 < u1) :
    deriv (fun h ↦ s * exp (u0 * h) * exp ((-u1) * h)) 0 = u0 * s - u1 * s := by
  have hder : HasDerivAt (fun h ↦ s * exp (u0 * h) * exp ((-u1) * h)) _ 0 :=
    (((hasDerivAt_id' _).const_mul u0).exp.const_mul s).fun_mul ((hasDerivAt_id' _).const_mul (-u1)).exp
  rw [hder.deriv]
  simp
  ring

/-- For the two gases at a shared temperature, the scalar product of (Y1, Y2, Y3) with its curl in the coordinates (t, v1, v2) is zero. -/
theorem thermal_contact_heat_form_dot_curl_eq_zero (v1 v2 k1 k2 t m1 m2 Y1 Y2 Y3 : ℝ) (hv1 : 0 < v1) (hv2 : 0 < v2) (hk1 : 0 < k1)
    (hk2 : 0 < k2) (ht : 0 < t) (hm1 : 0 < m1) (hm2 : 0 < m2) (eY1 : Y1 = m1 * k1 + m2 * k2)
    (eY2 : Y2 = m1 * t / v1) (eY3 : Y3 = m2 * t / v2) :
    Y1 * (0 - 0) + Y2 * (0 - deriv (fun t ↦ m2 * t / v2) t) + Y3 * (deriv (fun t ↦ m1 * t / v1) t - 0) = 0 := by
  subst eY3 eY2 eY1
  have hder1 : HasDerivAt (fun t ↦ m2 * t / v2) _ t :=
    ((hasDerivAt_id' _).const_mul m2).div_const v2
  have hder2 : HasDerivAt (fun t ↦ m1 * t / v1) _ t :=
    ((hasDerivAt_id' _).const_mul m1).div_const v1
  rw [hder1.deriv, hder2.deriv]
  ring

/-- For gas 1 alone, m1·t times the derivative of k1 ln t + ln v1 with respect to t is m1·k1, the coefficient of dt in its heat. -/
theorem single_gas_heat_coefficient_of_temperature (v1 k1 t m1 : ℝ) (hv1 : 0 < v1) (hk1 : 0 < k1) (ht : 0 < t) (hm1 : 0 < m1) :
    m1 * t * deriv (fun t ↦ k1 * log t + log v1) t = m1 * k1 := by
  have hder : HasDerivAt (fun t ↦ k1 * log t + log v1) _ t :=
    (((hasDerivAt_id' _).log (by positivity)).const_mul k1).add_const (log v1)
  rw [hder.deriv]
  field_simp

/-- For gas 1 alone, m1·t times the derivative of k1 ln t + ln v1 with respect to v1 is m1·t/v1, the coefficient of dv1 in its heat. -/
theorem single_gas_heat_coefficient_of_volume (v1 k1 t m1 : ℝ) (hv1 : 0 < v1) (hk1 : 0 < k1) (ht : 0 < t) (hm1 : 0 < m1) :
    m1 * t * deriv (fun v1 ↦ k1 * log t + log v1) v1 = m1 * t / v1 := by
  have hder : HasDerivAt (fun v1 ↦ k1 * log t + log v1) _ v1 :=
    ((hasDerivAt_id' _).log (by positivity)).const_add (k1 * log t)
  rw [hder.deriv]
  ring

/-- For the movable adiabatic wall, the v1 component of the curl of the heat form, ∂X3/∂v2 − ∂X2/∂P, is −1. -/
theorem movable_wall_heat_form_curl_v1_component (v1 v2 P k1 k2 : ℝ) (hv1 : 0 < v1) (hv2 : 0 < v2) (hP : 0 < P) (hk1 : 0 < k1)
    (hk2 : 0 < k2) :
    deriv (fun v2 ↦ k1 * v1 + k2 * v2) v2 - deriv (fun P ↦ (k2 + 1) * P) P = -1 := by
  have hder1 : HasDerivAt (fun v2 ↦ k1 * v1 + k2 * v2) _ v2 :=
    ((hasDerivAt_id' _).const_mul k2).const_add (k1 * v1)
  have hder2 : HasDerivAt (fun P ↦ (k2 + 1) * P) _ P :=
    (hasDerivAt_id' _).const_mul (k2 + 1)
  rw [hder1.deriv, hder2.deriv]
  ring

/-- For the movable adiabatic wall, the v2 component of the curl of the heat form, ∂X1/∂P − ∂X3/∂v1, is 1. -/
theorem movable_wall_heat_form_curl_v2_component (v1 v2 P k1 k2 : ℝ) (hv1 : 0 < v1) (hv2 : 0 < v2) (hP : 0 < P) (hk1 : 0 < k1)
    (hk2 : 0 < k2) :
    deriv (fun P ↦ (k1 + 1) * P) P - deriv (fun v1 ↦ k1 * v1 + k2 * v2) v1 = 1 := by
  have hder1 : HasDerivAt (fun P ↦ (k1 + 1) * P) _ P :=
    (hasDerivAt_id' _).const_mul (k1 + 1)
  have hder2 : HasDerivAt (fun v1 ↦ k1 * v1 + k2 * v2) _ v1 :=
    ((hasDerivAt_id' _).const_mul k1).add_const (k2 * v2)
  rw [hder1.deriv, hder2.deriv]
  ring

/-- For the movable adiabatic wall, the scalar product of (X1, X2, X3) with its curl in the coordinates (v1, v2, P) is (k2 − k1)·P. -/
theorem movable_wall_heat_form_dot_curl (v1 v2 P k1 k2 X1 X2 X3 : ℝ) (hv1 : 0 < v1) (hv2 : 0 < v2) (hP : 0 < P) (hk1 : 0 < k1)
    (hk2 : 0 < k2) (eX1 : X1 = (k1 + 1) * P) (eX2 : X2 = (k2 + 1) * P)
    (eX3 : X3 = k1 * v1 + k2 * v2) :
    X1 * (deriv (fun v2 ↦ k1 * v1 + k2 * v2) v2 - deriv (fun P ↦ (k2 + 1) * P) P) + X2 * (deriv (fun P ↦ (k1 + 1) * P) P - deriv (fun v1 ↦ k1 * v1 + k2 * v2) v1) + X3 * (0 - 0) = (k2 - k1) * P := by
  subst eX3 eX2 eX1
  have hder1 : HasDerivAt (fun v2 ↦ k1 * v1 + k2 * v2) _ v2 :=
    ((hasDerivAt_id' _).const_mul k2).const_add (k1 * v1)
  have hder2 : HasDerivAt (fun P ↦ (k2 + 1) * P) _ P :=
    (hasDerivAt_id' _).const_mul (k2 + 1)
  have hder3 : HasDerivAt (fun P ↦ (k1 + 1) * P) _ P :=
    (hasDerivAt_id' _).const_mul (k1 + 1)
  have hder4 : HasDerivAt (fun v1 ↦ k1 * v1 + k2 * v2) _ v1 :=
    ((hasDerivAt_id' _).const_mul k1).add_const (k2 * v2)
  rw [hder1.deriv, hder2.deriv, hder3.deriv, hder4.deriv]
  ring

/-- For the movable adiabatic wall and equal molar heat capacities (k2 = k1), P·(v1 + v2) times the derivative of k1 ln P + (k1 + 1) ln(v1 + v2) with respect to P is k1·(v1 + v2), the coefficient of dP in the total heat. -/
theorem equal_molar_heat_capacities_heat_coefficient_of_pressure (v1 v2 P k1 : ℝ) (hv1 : 0 < v1) (hv2 : 0 < v2) (hP : 0 < P) (hk1 : 0 < k1) :
    P * (v1 + v2) * deriv (fun P ↦ k1 * log P + (k1 + 1) * log (v1 + v2)) P = k1 * (v1 + v2) := by
  have hder : HasDerivAt (fun P ↦ k1 * log P + (k1 + 1) * log (v1 + v2)) _ P :=
    (((hasDerivAt_id' _).log (by positivity)).const_mul k1).add_const ((k1 + 1) * log (v1 + v2))
  rw [hder.deriv]
  field_simp

/-- For the movable adiabatic wall and equal molar heat capacities (k2 = k1), P·(v1 + v2) times the derivative of k1 ln P + (k1 + 1) ln(v1 + v2) with respect to v1 is (k1 + 1)·P, the coefficient of dv1 in the total heat. -/
theorem equal_molar_heat_capacities_heat_coefficient_of_v1 (v1 v2 P k1 : ℝ) (hv1 : 0 < v1) (hv2 : 0 < v2) (hP : 0 < P) (hk1 : 0 < k1) :
    P * (v1 + v2) * deriv (fun v1 ↦ k1 * log P + (k1 + 1) * log (v1 + v2)) v1 = (k1 + 1) * P := by
  have hder : HasDerivAt (fun v1 ↦ k1 * log P + (k1 + 1) * log (v1 + v2)) _ v1 :=
    ((((hasDerivAt_id' _).add_const v2).log (by positivity)).const_mul (k1 + 1)).const_add (k1 * log P)
  rw [hder.deriv]
  field_simp

/-- The pressure change around the rectangular loop at zero total heat involves the ratio w(k1 + k2)² / ((w·k1 + k2)(k1 + w·k2)). Its denominator minus its numerator is k1·k2·(w − 1)². -/
theorem rectangular_loop_ratio_denominator_sub_numerator (k1 k2 w : ℝ) (hk1 : 0 < k1) (hk2 : 0 < k2) (hw : 0 < w) :
    (w * k1 + k2) * (k1 + w * k2) - w * (k1 + k2) ^ 2 = k1 * k2 * (w - 1) ^ 2 := by
  ring

end HeatFormsAndIntegratingDenominatorsFor
